import Mathlib

/-!
# Gordon–Kim model with exponential clouds: identities for the exchange, electrostatic and kinetic terms

In the Gordon–Kim model (atomic units), two like closed-shell fragments a distance Rs apart have frozen, additive densities, with kinetic and exchange energies from the uniform electron gas. For that gas, z is Fermi wavenumber times separation, and jone is the spherical Bessel function j₁(z).

Each fragment has a point core of charge Zs and Ns electrons, each distributed as f(r) = Bs³·exp(−Bs·r)/(8π). This unit cloud has the potential v(r) = [1−(1+Bs·r/2)·exp(−Bs·r)]/r. Jform is the repulsion of two unit clouds, and x = Bs·Rs/2. The orbitals √f on the two centres, used for comparison with a determinant, have overlap Sx, off-diagonal kinetic matrix element tabx and diagonal element Bs²/8.

With r₁, r₂ the distances from the centres, these integrals are taken as given:
M₀(κ) = ∫exp(−κ(r₁+r₂)) d³r = π·exp(−κ·Rs)·(1+κ·Rs+κ²·Rs²/3)/κ³,
M₁(κ) = ∫exp(−κ(r₁+r₂))/r₁ d³r = π·exp(−κ·Rs)·(1+κ·Rs)/κ².
-/

open Real

namespace GordonKimModelWithExponentialClouds

/-- For z > 0, the derivative of j₀(z)² + j₁(z)² with respect to z is −4·j₁(z)²/z, where j₀(z) = sin z / z. -/
theorem deriv_spherical_bessel_sum_of_squares (z jone : ℝ) (hz : 0 < z) (ejone : jone = sin z / z ^ 2 - cos z / z) :
    deriv (fun z ↦ (sin z / z) ^ 2 + (sin z / z ^ 2 - cos z / z) ^ 2) z = (-4) * jone ^ 2 / z := by
  subst ejone
  have hder : HasDerivAt (fun z ↦ (sin z / z) ^ 2 + (sin z / z ^ 2 - cos z / z) ^ 2) _ z :=
    (((hasDerivAt_id' _).sin.fun_div (hasDerivAt_id' _) (by positivity)).fun_pow 2).fun_add ((((hasDerivAt_id' _).sin.fun_div ((hasDerivAt_id' _).fun_pow 2) (by positivity)).fun_sub ((hasDerivAt_id' _).cos.fun_div (hasDerivAt_id' _) (by positivity))).fun_pow 2)
  rw [hder.deriv]
  grind

/-- The expression v(Rs) − (Bs³/(8π))·[M₁(Bs) + (Bs/2)·M₀(Bs)] for the repulsion of two unit clouds equals Jform = [1 − exp(−2x)·(1 + 11x/8 + 3x²/4 + x³/6)]/Rs. -/
theorem unit_cloud_repulsion_closed_form (Bs Rs Jform : ℝ) (hBs : 0 < Bs) (hRs : 0 < Rs)
    (eJform : Jform = (1 - exp ((-Bs) * Rs) * (1 + 11 * (Bs * Rs / 2) / 8 + 3 * (Bs * Rs / 2) ^ 2 / 4 + (Bs * Rs / 2) ^ 3 / 6)) / Rs) :
    (1 - (1 + Bs * Rs / 2) * exp ((-Bs) * Rs)) / Rs - Bs ^ 3 / (8 * π) * (π / Bs ^ 2 * exp ((-Bs) * Rs) * (1 + Bs * Rs) + Bs / 2 * (π / Bs ^ 3 * exp ((-Bs) * Rs) * (1 + Bs * Rs + Bs ^ 2 * Rs ^ 2 / 3))) = Jform := by
  subst eJform
  field_simp
  ring

/-- The sum of the core–core, core–cloud and cloud–cloud energies, minus the net-charge interaction (Zs − Ns)²/Rs, equals the penetration energy (exp(−2x)/Rs)·[2·Zs·Ns·(1 + x) − Ns²·(1 + 11x/8 + 3x²/4 + x³/6)]. -/
theorem penetration_energy_closed_form (Bs Rs Zs Ns Jform : ℝ) (hBs : 0 < Bs) (hRs : 0 < Rs) (hZs : 0 < Zs) (hNs : 0 < Ns)
    (eJform : Jform = (1 - exp ((-Bs) * Rs) * (1 + 11 * (Bs * Rs / 2) / 8 + 3 * (Bs * Rs / 2) ^ 2 / 4 + (Bs * Rs / 2) ^ 3 / 6)) / Rs) :
    Zs ^ 2 / Rs - 2 * Zs * Ns * ((1 - (1 + Bs * Rs / 2) * exp ((-Bs) * Rs)) / Rs) + Ns ^ 2 * Jform - (Zs - Ns) ^ 2 / Rs = Bs * exp ((-2) * (Bs * Rs / 2)) / (2 * (Bs * Rs / 2)) * (2 * Zs * Ns * (1 + Bs * Rs / 2) - Ns ^ 2 * (1 + 11 * (Bs * Rs / 2) / 8 + 3 * (Bs * Rs / 2) ^ 2 / 4 + (Bs * Rs / 2) ^ 3 / 6)) := by
  subst eJform
  field_simp
  ring

/-- At the distance Rs = 2x/Bs, the expression (Bs³/(8π))·M₀(Bs/2) for the overlap of the two orbitals equals Sx = exp(−x)·(1 + x + x²/3). -/
theorem orbital_overlap_closed_form (x Bs Sx : ℝ) (hx : 0 < x) (hBs : 0 < Bs) (eSx : Sx = exp (-x) * (1 + x + x ^ 2 / 3)) :
    Bs ^ 3 / (8 * π) * (π / (Bs / 2) ^ 3 * exp ((-(Bs / 2)) * (2 * x / Bs)) * (1 + Bs / 2 * (2 * x / Bs) + (Bs / 2) ^ 2 * (2 * x / Bs) ^ 2 / 3)) = Sx := by
  subst eSx
  field_simp
  ring

/-- At the distance Rs = 2x/Bs, the expression (Bs/2)·(Bs³/(8π))·M₁(Bs/2) − (Bs²/8)·Sx for the kinetic matrix element between the two orbitals equals tabx = (Bs²/8)·exp(−x)·(1 + x − x²/3). -/
theorem off_diagonal_kinetic_element_closed_form (x Bs Sx tabx : ℝ) (hx : 0 < x) (hBs : 0 < Bs)
    (eSx : Sx = exp (-x) * (1 + x + x ^ 2 / 3))
    (etabx : tabx = Bs ^ 2 / 8 * exp (-x) * (1 + x - x ^ 2 / 3)) :
    Bs / 2 * Bs ^ 3 / (8 * π) * (π / (Bs / 2) ^ 2 * exp ((-(Bs / 2)) * (2 * x / Bs)) * (1 + Bs / 2 * (2 * x / Bs))) - Bs ^ 2 / 8 * Sx = tabx := by
  subst etabx eSx
  field_simp
  ring

/-- The combination 4·(Sx·Bs²/8 − tabx) of the overlap and the diagonal and off-diagonal kinetic matrix elements equals Bs²·x²·exp(−x)/3. -/
theorem overlap_weighted_kinetic_difference_closed_form (x Bs Sx tabx : ℝ) (hx : 0 < x) (hBs : 0 < Bs)
    (eSx : Sx = exp (-x) * (1 + x + x ^ 2 / 3))
    (etabx : tabx = Bs ^ 2 / 8 * exp (-x) * (1 + x - x ^ 2 / 3)) :
    4 * (Sx * Bs ^ 2 / 8 - tabx) = Bs ^ 2 * x ^ 2 * exp (-x) / 3 := by
  subst etabx eSx
  ring

end GordonKimModelWithExponentialClouds
